import Mathlib

/-!
# Order of a finite rotation group with three orbits of poles

Let G be a finite group of N > 1 rotations about the origin. Each rotation other than the identity fixes two opposite points of the unit sphere, its poles. The order of a pole is the number of elements of G that fix it. If the poles form three orbits, with orders n₁ ≤ n₂ ≤ n₃, counting pairs of a rotation and one of its poles gives 1/n₁ + 1/n₂ + 1/n₃ = 1 + 2/N, that is, N = 2/(1/n₁ + 1/n₂ + 1/n₃ − 1). This relation is taken as a premise. It allows only (n₁, n₂) = (2, 2) or (2, 3), and the theorems simplify the expression for N in these two cases. The third pole order n₃ is called n in the first case and q in the second. Both are treated as positive real numbers.
-/

open Real

namespace OrderOfAFiniteRotationGroup

/-- For pole orders (2, 2, n), the expression 2/(1/2 + 1/2 + 1/n − 1) for the group order equals 2n, given n > 0 and a non-zero denominator. -/
theorem group_order_for_pole_orders_two_two_n (n : ℝ) (hn : 0 < n) (hne : 1 / 2 + 1 / 2 + 1 / n - 1 ≠ 0) :
    2 / (1 / 2 + 1 / 2 + 1 / n - 1) = 2 * n := by
  field_simp
  ring

/-- For pole orders (2, 3, q), the expression 2/(1/2 + 1/3 + 1/q − 1) for the group order equals 12q/(6 − q), given q > 0 and non-zero denominators. -/
theorem group_order_for_pole_orders_two_three_q (q : ℝ) (hq : 0 < q) (hne : 1 / 2 + 1 / 3 + 1 / q - 1 ≠ 0) (hne1 : 6 - q ≠ 0) :
    2 / (1 / 2 + 1 / 3 + 1 / q - 1) = 12 * q / (6 - q) := by
  grind

end OrderOfAFiniteRotationGroup
